import Mathlib

/-!
# Surface-induced disorder in the double-parabola model: the edge of the disordered layer

An order parameter m (0 disordered, 1 ordered) fills z ≥ 0 at τ > 0 below a first-order transition with entropy jump s per volume. The mean-field free energy density is (K/2)(dm/dz)² + min{Km²/(2ξ²) + sτ, K(m − 1)²/(2ξ²)}, with stiffness K and correlation length ξ; the surface adds Kc·m(0)²/2, with surface coupling c.

The symbols are x = z/ξ, gs = cξ, ep = 2sτξ²/K and e0s = (gs − 1)/(gs + 1); mc = (1 − ep)/2 is the order parameter where the parabolas cross. For gs > 1 and 0 < ep < e0s, a disordered surface layer forms, whose thickness in units of ξ is Ls = ½ ln(e0s/ep). Beyond it, the ordered-side profile is m(x) = 1 − ½(1 + ep) exp(Ls − x). This thickness and profile are taken as given.
-/

open Real

namespace SurfaceInducedDisorderInTheDouble

/-- At mc = (1 − ep)/2 the disordered and ordered parabolas, in units of K/(2ξ²), have the same value: mc² + ep = (mc − 1)². -/
theorem parabolas_cross_at_mc (ep mc : ℝ) (hep : 0 < ep) (emc : mc = (1 - ep) / 2) :
    mc ^ 2 + ep = (mc - 1) ^ 2 := by
  subst emc
  ring

/-- At the edge of the disordered layer, x = Ls, the ordered-side profile takes the crossing value mc. -/
theorem ordered_profile_at_layer_edge_eq_mc (gs ep e0s Ls mc : ℝ) (hgs : 0 < gs) (hep : 0 < ep) (ee0s : e0s = (gs - 1) / (gs + 1))
    (eLs : Ls = log (e0s / ep) / 2) (emc : mc = (1 - ep) / 2) :
    1 - (1 + ep) / 2 * exp (log ((gs - 1) / (gs + 1) / ep) / 2 - Ls) = mc := by
  subst emc eLs ee0s
  simp
  ring

/-- The reciprocal of the slope dm/dx of the ordered-side profile at x = Ls, with that slope assumed nonzero, equals 2/(1 + ep). -/
theorem inverse_slope_of_ordered_profile_at_layer_edge (gs ep e0s Ls : ℝ) (hgs : 0 < gs) (hep : 0 < ep)
    (hne : deriv (fun x ↦ 1 - (1 + ep) / 2 * exp (log ((gs - 1) / (gs + 1) / ep) / 2 - x)) Ls ≠ 0)
    (ee0s : e0s = (gs - 1) / (gs + 1)) (eLs : Ls = log (e0s / ep) / 2) :
    1 / deriv (fun x ↦ 1 - (1 + ep) / 2 * exp (log ((gs - 1) / (gs + 1) / ep) / 2 - x)) Ls = 2 / (1 + ep) := by
  subst eLs ee0s
  have hder : HasDerivAt (fun x ↦ 1 - (1 + ep) / 2 * exp (log ((gs - 1) / (gs + 1) / ep) / 2 - x)) _ (log ((gs - 1) / (gs + 1) / ep) / 2) :=
    (((hasDerivAt_id' _).const_sub (log ((gs - 1) / (gs + 1) / ep) / 2)).exp.const_mul ((1 + ep) / 2)).const_sub 1
  rw [hder.deriv]
  norm_num

end SurfaceInducedDisorderInTheDouble
